import Mathlib

/-!
# Static etch and mechanical removal in copper polishing: the wrong sum and the three-rate law

In this model of copper polishing, each surface site is bare or covered by a film, and copper leaves only through this film. Film formation binds a copper thickness sa. The constant speeds (sa times a probability per unit time) are sf for film formation on bare sites, and sd for dissolution and sm for mechanical action on covered sites. The covered fraction θ obeys sa·∂θ/∂t = sf(1−θ) − (sd+sm)θ, where t is time; th is the initial excess of θ over its steady value.

The steady coverage is θ_s = sf/(sf+sd+sm) with all processes acting, θ₀ = sf/(sf+sd) without mechanical action, and θ_m = sf/(sf+sm) without dissolution. The steady removal rate is R = (sd+sm)θ_s, the static etch rate R₀ = sd·θ₀, and the purely mechanical rate R_m = sm·θ_m. The sum R_w = R₀+R_m is a wrong law for R.
-/

open Real

namespace StaticEtchAndMechanicalRemovalIn

/-- At the coverage θ_w = 1 − R_w/sf, where film forms at the rate R_w, formation exceeds the removal (sd+sm)θ_w by sd·sm(2sf+sd+sm)/[(sf+sd)(sf+sm)]. -/
theorem wrong_sum_film_balance_residual (sf sd sm : ℝ) (hsf : 0 < sf) (hsd : 0 < sd) (hsm : 0 < sm) :
    sf * sd / (sf + sd) + sf * sm / (sf + sm) - (sd + sm) * (1 - (sd / (sf + sd) + sm / (sf + sm))) = sd * sm * (2 * sf + sd + sm) / ((sf + sd) * (sf + sm)) := by
  field_simp
  ring

/-- Without dissolution, splitting the mechanical action into two halves sm/2 and adding the rates that each gives alone yields sf·sm/(sf+sm/2). -/
theorem sum_of_two_separate_half_abrasion_rates (sf sm : ℝ) (hsf : 0 < sf) (hsm : 0 < sm) :
    2 * sf * (sm / 2) / (sf + sm / 2) = sf * sm / (sf + sm / 2) := by
  ring

/-- The wrong sum R_w equals the sum of two film formation fluxes, sf(1−θ₀) and sf(1−θ_m), each at its own coverage. -/
theorem wrong_sum_eq_two_formation_fluxes (sf sd sm : ℝ) (hsf : 0 < sf) (hsd : 0 < sd) (hsm : 0 < sm) :
    sf * (1 - sf / (sf + sd)) + sf * (1 - sf / (sf + sm)) = sf * sd / (sf + sd) + sf * sm / (sf + sm) := by
  field_simp
  ring

/-- The coverage θ_s + th·exp(−(sf+sd+sm)t/sa), with th > 0, satisfies the film balance with formation, dissolution and mechanical action together at every time t > 0. -/
theorem exponential_relaxation_solves_film_balance (sf sd sm sa t th : ℝ) (hsf : 0 < sf) (hsd : 0 < sd) (hsm : 0 < sm) (hsa : 0 < sa)
    (ht : 0 < t) (hth : 0 < th) :
    sa * deriv (fun t ↦ sf / (sf + sd + sm) + th * exp ((-(sf + sd + sm)) * t / sa)) t = sf * (1 - (sf / (sf + sd + sm) + th * exp ((-(sf + sd + sm)) * t / sa))) - (sd + sm) * (sf / (sf + sd + sm) + th * exp ((-(sf + sd + sm)) * t / sa)) := by
  have hder : HasDerivAt (fun t ↦ sf / (sf + sd + sm) + th * exp ((-(sf + sd + sm)) * t / sa)) _ t :=
    ((((hasDerivAt_id' _).const_mul (-(sf + sd + sm))).div_const sa).exp.const_mul th).const_add (sf / (sf + sd + sm))
  rw [hder.deriv]
  field_simp
  ring

/-- The derivative of the removal rate R with respect to the mechanical speed sm is θ_s², the square of the steady coverage. -/
theorem removal_rate_slope_eq_coverage_squared (sf sd sm : ℝ) (hsf : 0 < sf) (hsd : 0 < sd) (hsm : 0 < sm) :
    deriv (fun sm ↦ sf * (sd + sm) / (sf + sd + sm)) sm = (sf / (sf + sd + sm)) ^ 2 := by
  have hder : HasDerivAt (fun sm ↦ sf * (sd + sm) / (sf + sd + sm)) _ sm :=
    (((hasDerivAt_id' _).const_add sd).const_mul sf).fun_div ((hasDerivAt_id' _).const_add (sf + sd)) (by positivity)
  rw [hder.deriv]
  field_simp
  ring

/-- The derivative of the wrong sum R_w with respect to the mechanical speed sm equals 1 at sm = 0. -/
theorem wrong_sum_initial_slope_eq_one (sf sd : ℝ) (hsf : 0 < sf) (hsd : 0 < sd) (hne : sf + 0 ≠ 0) :
    deriv (fun sm ↦ sf * sd / (sf + sd) + sf * sm / (sf + sm)) 0 = 1 := by
  have hder : HasDerivAt (fun sm ↦ sf * sd / (sf + sd) + sf * sm / (sf + sm)) _ 0 :=
    (((hasDerivAt_id' _).const_mul sf).fun_div ((hasDerivAt_id' _).const_add sf) (by positivity)).const_add (sf * sd / (sf + sd))
  rw [hder.deriv]
  field_simp
  ring

/-- The removal rate R exceeds the static etch rate R₀ by sf²·sm/[(sf+sd)(sf+sd+sm)], which is θ₀·θ_s·sm. -/
theorem removal_rate_excess_over_static_etch (sf sd sm : ℝ) (hsf : 0 < sf) (hsd : 0 < sd) (hsm : 0 < sm) :
    sf * (sd + sm) / (sf + sd + sm) - sf * sd / (sf + sd) = sf ^ 2 * sm / ((sf + sd) * (sf + sd + sm)) := by
  field_simp
  ring

/-- At sm = sf+sd, the expression for the excess R − R₀ equals half of sf − R₀, the gap between the film formation speed and the static etch rate. -/
theorem excess_over_static_etch_at_half_saturation (sf sd : ℝ) (hsf : 0 < sf) (hsd : 0 < sd) :
    sf ^ 2 * (sf + sd) / ((sf + sd) * (sf + sd + (sf + sd))) = (sf - sf * sd / (sf + sd)) / 2 := by
  field_simp
  ring

/-- The dissolution speed is recovered from the static etch rate as sd = sf·R₀/(sf−R₀). -/
theorem dissolution_speed_from_static_etch_rate (sf sd : ℝ) (hsf : 0 < sf) (hsd : 0 < sd) (hne : sf - sf * sd / (sf + sd) ≠ 0) :
    sf * (sf * sd / (sf + sd)) / (sf - sf * sd / (sf + sd)) = sd := by
  grind

/-- Written with the static etch rate in place of the dissolution speed, the removal rate is R = R₀ + (sf−R₀)²·sm/[sf² + (sf−R₀)sm]. -/
theorem removal_rate_in_terms_of_static_etch_rate (sf sd sm : ℝ) (hsf : 0 < sf) (hsd : 0 < sd) (hsm : 0 < sm)
    (hne : sf ^ 2 + (sf - sf * sd / (sf + sd)) * sm ≠ 0) :
    sf * sd / (sf + sd) + (sf - sf * sd / (sf + sd)) ^ 2 * sm / (sf ^ 2 + (sf - sf * sd / (sf + sd)) * sm) = sf * (sd + sm) / (sf + sd + sm) := by
  grind

/-- Using the static coverage θ₀ in place of θ_s overstates the dissolution flux by sd(θ₀−θ_s) = sf·sd·sm/[(sf+sd)(sf+sd+sm)]. -/
theorem dissolution_error_from_static_coverage (sf sd sm : ℝ) (hsf : 0 < sf) (hsd : 0 < sd) (hsm : 0 < sm) :
    sd * (sf / (sf + sd) - sf / (sf + sd + sm)) = sf * sd * sm / ((sf + sd) * (sf + sd + sm)) := by
  field_simp
  ring

/-- Using the dissolution-free coverage θ_m in place of θ_s overstates the mechanical removal flux by sm(θ_m−θ_s) = sf·sd·sm/[(sf+sm)(sf+sd+sm)]. -/
theorem abrasion_error_from_dissolution_free_coverage (sf sd sm : ℝ) (hsf : 0 < sf) (hsd : 0 < sd) (hsm : 0 < sm) :
    sm * (sf / (sf + sm) - sf / (sf + sd + sm)) = sf * sd * sm / ((sf + sm) * (sf + sd + sm)) := by
  field_simp
  ring

end StaticEtchAndMechanicalRemovalIn
